import Mathlib

/-!
# Kinetic energy of Ps⁻ and Ps₂ in relative coordinates

Ps⁻ consists of two electrons and a positron, and Ps₂ of two electrons and two positrons. The particles are nonrelativistic, have unit mass in hartree atomic units, and have zero total momentum. Positions are measured from the last particle, a positron, giving n relative coordinates xᵢ, with n = 2 for Ps⁻ and n = 3 for Ps₂. If pᵢ is the momentum conjugate to xᵢ, that positron has momentum −Σᵢ pᵢ, so the kinetic energy T obeys

2T = Σᵢ pᵢ² + (Σᵢ pᵢ)² = Σᵢⱼ Λᵢⱼ pᵢ·pⱼ,

where the matrix Λ has 2 on the diagonal and 1 elsewhere.

In the theorems, p1, p2 and p3 are real numbers standing for the components of p₁, p₂ and p₃ along one Cartesian axis. Each side of an identity is that axis's contribution to 2T.
-/

open Real

namespace KineticEnergyOfPsAndPs

/-- For Ps⁻, the squares of the three particles' momentum components p1, p2 and −(p1 + p2) sum to 2 p1² + 2 p2² + 2 p1 p2, the quadratic form of the 2 × 2 matrix Λ. -/
theorem ps_minus_kinetic_quadratic_form (p1 p2 : ℝ) :
    p1 ^ 2 + p2 ^ 2 + (p1 + p2) ^ 2 = 2 * p1 ^ 2 + 2 * p2 ^ 2 + 2 * p1 * p2 := by
  ring

/-- For Ps₂, the squares of the four particles' momentum components p1, p2, p3 and −(p1 + p2 + p3) sum to 2 (p1² + p2² + p3²) + 2 (p1 p2 + p1 p3 + p2 p3), the quadratic form of the 3 × 3 matrix Λ. -/
theorem ps2_kinetic_quadratic_form (p1 p2 p3 : ℝ) :
    p1 ^ 2 + p2 ^ 2 + p3 ^ 2 + (p1 + p2 + p3) ^ 2 = 2 * (p1 ^ 2 + p2 ^ 2 + p3 ^ 2) + 2 * (p1 * p2 + p1 * p3 + p2 * p3) := by
  ring

end KineticEnergyOfPsAndPs
